import Mathlib

/-!
# Excitation energies and gap of a driven polariton fluid

A plane-wave pump drives a polariton fluid with a parabolic branch and repulsive interaction. Small waves on its uniform steady state are treated to linear order, with ħ = 1 and energies measured from the bottom of the branch. The polariton mass is mass, the pump wavevector is kp, and q1 is the wavevector of a small wave relative to kp, taken along the pump direction. U is the interaction energy, coupling constant times density. Dl is the pump energy minus the polariton energy at kp. aa = U − Dl is positive in the gapped regime; x is the same quantity, varied at fixed Dl. ek = q1²/(2·mass) is the kinetic energy of the relative motion. Apart from the Doppler shift and the damping, the excitation energy is √((ek + aa)(ek + aa + 2U)). Its value at ek = 0 is the gap, which at fixed Dl equals √(2·Dl·x) · √(1 + 3x/(2·Dl)).
-/

open Real

namespace ExcitationEnergiesAndGapOfA

/-- The kinetic energy at wavevector kp + q1, minus the pump energy, plus the interaction shift 2U, is the sum of the Doppler term kp·q1/mass, the kinetic energy q1²/(2·mass), U − Dl and U. -/
theorem wave_energy_relative_to_pump_eq_doppler_add_kinetic_add_interaction (U Dl q1 kp mass : ℝ) (hU : 0 < U) (hDl : 0 < Dl) (hq1 : 0 < q1) (hkp : 0 < kp)
    (hmass : 0 < mass) :
    (kp + q1) ^ 2 / (2 * mass) - (kp ^ 2 / (2 * mass) + Dl) + 2 * U = kp * q1 / mass + q1 ^ 2 / (2 * mass) + (U - Dl) + U := by
  ring

/-- The derivative of the excitation energy with respect to the kinetic energy ek, at ek = 0, is aa + U divided by the gap √(aa(aa + 2U)). -/
theorem deriv_excitation_energy_at_zero_kinetic_energy (aa U : ℝ) (haa : 0 < aa) (hU : 0 < U) :
    deriv (fun ek ↦ √((ek + aa) * (ek + aa + 2 * U))) 0 = (aa + U) / √(aa * (aa + 2 * U)) := by
  have hder : HasDerivAt (fun ek ↦ √((ek + aa) * (ek + aa + 2 * U))) _ 0 :=
    (((hasDerivAt_id' _).add_const aa).fun_mul (((hasDerivAt_id' _).add_const aa).add_const (2 * U))).sqrt (by positivity)
  rw [hder.deriv]
  ring

/-- The factor √(1 + 3x/(2·Dl)) that multiplies √(2·Dl·x) in the gap has derivative 3/(4·Dl) with respect to x at x = 0. -/
theorem deriv_gap_correction_factor_at_zero (Dl : ℝ) (hDl : 0 < Dl) :
    deriv (fun x ↦ √(1 + 3 * x / (2 * Dl))) 0 = 3 / (4 * Dl) := by
  have hder : HasDerivAt (fun x ↦ √(1 + 3 * x / (2 * Dl))) _ 0 :=
    ((((hasDerivAt_id' _).const_mul 3).div_const (2 * Dl)).const_add 1).sqrt (by positivity)
  rw [hder.deriv]
  simp
  ring

end ExcitationEnergiesAndGapOfA
